import Mathlib

/-!
# Signal-to-noise dip and gain ratio of a dual-gain pixel

A pixel is read at high gain for small charges and at low gain for large ones. The collected charge, counted in electrons, is Poisson distributed with mean x, the signal. The output voltage is linear in the charge, and the readout adds independent, zero-mean voltage noise of the same variance at both gains. Noise power is the variance of the reading converted to electrons: x + b, where b is the read-noise variance at the gain used. With v the high-gain read noise in electrons (standard deviation) and w the ratio of high to low gain, b is v² at high gain and w²v² at low gain. High gain saturates at the mean charge z. Both gains saturate at the same output voltage, so low gain saturates at wz. The largest allowed ratio of low-gain to high-gain noise power at the switch is y.
-/

open Real

namespace SignalToNoiseDipAndGain

/-- The derivative of the squared signal-to-noise ratio x²/(x + b) with respect to the signal x is x(x + 2b)/(x + b)². -/
theorem deriv_sq_snr_wrt_signal (x b : ℝ) (hx : 0 < x) (hb : 0 < b) :
    deriv (fun x ↦ x ^ 2 / (x + b)) x = x * (x + 2 * b) / (x + b) ^ 2 := by
  have hder : HasDerivAt (fun x ↦ x ^ 2 / (x + b)) _ x :=
    ((hasDerivAt_id' _).fun_pow 2).fun_div ((hasDerivAt_id' _).add_const b) (by positivity)
  rw [hder.deriv]
  ring

/-- For a switch at high-gain saturation, the square of the largest allowed gain ratio, y + (y − 1)z/v², exceeds 1 by (y − 1)(1 + z/v²). -/
theorem max_gain_ratio_sq_sub_one (y v z : ℝ) (hy : 0 < y) (hv : 0 < v) (hz : 0 < z) :
    y + (y - 1) * z / v ^ 2 - 1 = (y - 1) * (1 + z / v ^ 2) := by
  ring

/-- For a switch between the gains at signal x, the ratio of low-gain to high-gain noise power has the derivative −(w² − 1)v²/(x + v²)² with respect to x. -/
theorem deriv_noise_power_ratio_wrt_switch_signal (x v w : ℝ) (hx : 0 < x) (hv : 0 < v) (hw : 0 < w) :
    deriv (fun x ↦ (x + w ^ 2 * v ^ 2) / (x + v ^ 2)) x = (-(w ^ 2 - 1)) * v ^ 2 / (x + v ^ 2) ^ 2 := by
  have hder : HasDerivAt (fun x ↦ (x + w ^ 2 * v ^ 2) / (x + v ^ 2)) _ x :=
    ((hasDerivAt_id' _).add_const (w ^ 2 * v ^ 2)).fun_div ((hasDerivAt_id' _).add_const (v ^ 2)) (by positivity)
  rw [hder.deriv]
  ring

/-- The squared signal-to-noise ratio of the low-gain reading at its saturation charge wz equals z²/(z/w + v²). -/
theorem low_gain_sq_snr_at_saturation (v w z : ℝ) (hv : 0 < v) (hw : 0 < w) (hz : 0 < z) :
    (w * z) ^ 2 / (w * z + w ^ 2 * v ^ 2) = z ^ 2 / (z / w + v ^ 2) := by
  field_simp

end SignalToNoiseDipAndGain
